import Mathlib

/-!
# Off-diagonal and diagonal factors of the similarity-renormalised static GW self-energy

For real orbitals, the similarity-renormalisation flow of the upfolded GW matrix gives, to second order in the couplings w, the static correlation self-energy

Σ_pq(s) = Σ_K w_pK w_qK · (Dp+Dq)/(Dp²+Dq²) · [1−exp(−(Dp²+Dq²)s)],

which is taken as given. Here s is the flow parameter (dimension 1/energy²), and K pairs an orbital r with a neutral excitation of energy Ω. With orbital energies ε, the energy differences are Dp = ε_p−C_K and Dq = ε_q−C_K, where C_K is ε_r−Ω for occupied r and ε_r+Ω for empty r.

For non-zero differences, the factor multiplying w_pK w_qK tends to (Dp+Dq)/(Dp²+Dq²) as s → ∞. The corresponding factor in quasiparticle self-consistent GW (QSGW) is (Dp+Dq)/(2·Dp·Dq). On the diagonal, D = Dp = Dq and the factor at finite s is f(D) = [1−exp(−2D²s)]/D.
-/

open Real

namespace OffDiagonalAndDiagonalFactorsOf

/-- For positive energy differences Dp and Dq, the QSGW factor (Dp+Dq)/(2·Dp·Dq) minus the s → ∞ factor (Dp+Dq)/(Dp²+Dq²) equals (Dp+Dq)(Dp−Dq)²/[2·Dp·Dq·(Dp²+Dq²)]. -/
theorem qsgw_factor_sub_infinite_flow_factor (Dp Dq : ℝ) (hDp : 0 < Dp) (hDq : 0 < Dq) :
    (Dp + Dq) / (2 * Dp * Dq) - (Dp + Dq) / (Dp ^ 2 + Dq ^ 2) = (Dp + Dq) * (Dp - Dq) ^ 2 / (2 * Dp * Dq * (Dp ^ 2 + Dq ^ 2)) := by
  field_simp
  ring

/-- For D > 0 and fixed s > 0, the derivative of the diagonal factor f(D) = [1−exp(−2D²s)]/D with respect to D satisfies D²·f′(D) = (1+4D²s)·exp(−2D²s) − 1. -/
theorem sq_mul_deriv_diagonal_factor (D s : ℝ) (hD : 0 < D) (hs : 0 < s) :
    D ^ 2 * deriv (fun D ↦ (1 - exp ((-2) * D ^ 2 * s)) / D) D = (1 + 4 * D ^ 2 * s) * exp ((-2) * D ^ 2 * s) - 1 := by
  have hder : HasDerivAt (fun D ↦ (1 - exp ((-2) * D ^ 2 * s)) / D) _ D :=
    (((((hasDerivAt_id' _).fun_pow 2).const_mul (-2)).mul_const s).exp.const_sub 1).fun_div (hasDerivAt_id' _) (by positivity)
  rw [hder.deriv]
  field_simp
  ring

end OffDiagonalAndDiagonalFactorsOf
